import Mathlib

/-!
# Half-filled Hubbard dimer: first spectral moment and RPA screening

Two equivalent sites share two electrons at zero temperature, with hopping ts > 0 and on-site repulsion Us > 0. The bonding and antibonding levels are −ts and +ts. The energy variable is w, measured from the chemical potential Us/2 in Green's functions, and y = 1/w.

The bonding self-energy is taken as Us/2 + rs/(w − ps), with residue rs > 0 and pole position ps. The Dyson equation gives the bonding Green's function G = 1/(w + ts − rs/(w − ps)), so w·G = 1/(1 + ts·y − rs·y²/(1 − ps·y)).

The bonding–antibonding transition, of energy 2·ts, couples to the odd charge pattern of the two sites. Its spin-summed polarisability is taken as χ₀ = 1/(w − 2·ts) − 1/(w + 2·ts). In the random-phase approximation (RPA), the screened interaction of this channel is Us/(1 − Us·χ₀).
-/

open Real

namespace HalfFilledHubbardDimerFirstSpectral

/-- The derivative of w·G with respect to y = 1/w at y = 0, which is the first moment of the bonding spectrum, equals −ts. It depends on neither the residue rs nor the pole position ps of the self-energy. -/
theorem bonding_first_moment_eq_neg_hopping (ts rs ps : ℝ) (hts : 0 < ts) (hrs : 0 < rs)
    (hne : 1 + ts * 0 - rs * 0 ^ 2 / (1 - ps * 0) ≠ 0) (hne1 : 1 - ps * 0 ≠ 0) :
    deriv (fun y ↦ 1 / (1 + ts * y - rs * y ^ 2 / (1 - ps * y))) 0 = -ts := by
  have hder : HasDerivAt (fun y ↦ 1 / (1 + ts * y - rs * y ^ 2 / (1 - ps * y))) _ 0 :=
    (hasDerivAt_const _ 1).fun_div ((((hasDerivAt_id' _).const_mul ts).const_add 1).fun_sub ((((hasDerivAt_id' _).fun_pow 2).const_mul rs).fun_div (((hasDerivAt_id' _).const_mul ps).const_sub 1) (by positivity))) (by positivity)
  rw [hder.deriv]
  ring

/-- For positive w other than 2·ts, the resonant and antiresonant terms of the polarisability χ₀ combine to 4·ts/(w² − 4·ts²). -/
theorem odd_polarisability_as_single_fraction (ts w : ℝ) (hts : 0 < ts) (hw : 0 < w) (hne : w - 2 * ts ≠ 0)
    (hne1 : w ^ 2 - 4 * ts ^ 2 ≠ 0) :
    1 / (w - 2 * ts) - 1 / (w + 2 * ts) = 4 * ts / (w ^ 2 - 4 * ts ^ 2) := by
  grind

/-- With χ₀ = 4·ts/(w² − 4·ts²), and for positive w where no denominator vanishes, the RPA screened interaction minus the bare repulsion Us equals 4·ts·Us²/(w² − Ω²), where Ω² = 4·ts² + 4·ts·Us. -/
theorem rpa_dynamic_screened_interaction_closed_form (ts Us w : ℝ) (hts : 0 < ts) (hUs : 0 < Us) (hw : 0 < w)
    (hne : 1 - Us * 4 * ts / (w ^ 2 - 4 * ts ^ 2) ≠ 0) (hne1 : w ^ 2 - 4 * ts ^ 2 ≠ 0)
    (hne2 : w ^ 2 - 4 * ts ^ 2 - 4 * ts * Us ≠ 0) :
    Us / (1 - Us * 4 * ts / (w ^ 2 - 4 * ts ^ 2)) - Us = 4 * ts * Us ^ 2 / (w ^ 2 - 4 * ts ^ 2 - 4 * ts * Us) := by
  grind

end HalfFilledHubbardDimerFirstSpectral
